import Mathlib

/-!
# Vacancy flux and oxide loss in the thinning of GeO₂ on Ge

A uniform GeO₂ film on germanium thins at constant temperature by releasing GeO. Neutral oxygen vacancies form at the Ge interface, diffuse through the oxide without being made or lost inside it, and each release one GeO molecule at the free surface. The vacancy profile is taken as stationary.

x is the oxide thickness, x0 its initial value, and z the distance from the Ge interface. D is the diffusion constant of the vacancies, and Cv is their number per volume at the interface, which is held fixed. The surface reaction rate per area is k times the vacancy concentration at the surface, so k has the unit of a velocity. The vacancy concentration at z is Cv · (1 − z / (x + D/k)). The length a stands for D/k.
-/

open Real

namespace VacancyFluxAndOxideLossIn

/-- For the linear vacancy profile, the diffusive flux, −D times the concentration gradient, equals D · Cv / (x + D/k) at every depth z. -/
theorem diffusive_flux_of_linear_vacancy_profile (x z D k Cv : ℝ) (hx : 0 < x) (hz : 0 < z) (hD : 0 < D) (hk : 0 < k) (hCv : 0 < Cv) :
    (-D) * deriv (fun z ↦ Cv * (1 - z / (x + D / k))) z = D * Cv / (x + D / k) := by
  have hder : HasDerivAt (fun z ↦ Cv * (1 - z / (x + D / k))) _ z :=
    (((hasDerivAt_id' _).div_const (x + D / k)).const_sub 1).const_mul Cv
  rw [hder.deriv]
  ring

/-- For the same profile, the surface reaction rate per area, k times the vacancy concentration at z = x, equals D · Cv / (x + D/k). -/
theorem surface_reaction_rate_of_linear_vacancy_profile (x D k Cv : ℝ) (hx : 0 < x) (hD : 0 < D) (hk : 0 < k) (hCv : 0 < Cv) :
    k * (Cv * (1 - x / (x + D / k))) = D * Cv / (x + D / k) := by
  field_simp
  ring

/-- The thickness expression of the linear-parabolic thinning law, x0² − x² + 2a(x0 − x), is the product of the oxide loss x0 − x and the length x0 + x + 2a. -/
theorem linear_parabolic_thickness_expression_factored (x x0 a : ℝ) (hx : 0 < x) (hx0 : 0 < x0) (ha : 0 < a) :
    (x0 - x) * (x0 + x + 2 * a) = x0 ^ 2 - x ^ 2 + 2 * a * (x0 - x) := by
  ring

end VacancyFluxAndOxideLossIn
